import Mathlib

/-!
# Evaporation and pumping as resistances in series

A condensed product of area AA evaporates one molecular species of mass mm into a well-mixed, isothermal chamber pumped at volumetric speed SS. The vapour is ideal and strikes the surface as a Maxwellian gas without drift; the fraction al of impinging molecules condenses. Emission and al are independent of pressure. The symbol th is the thermal energy kT, vs = √(8·th/(π·mm)) is the mean molecular speed, and ne is the equilibrium vapour number density. In the steady state, net evaporation equals removal by the pump. This gives the net flux in molecules per area and time, Js = ne/(4/(al·vs) + AA/SS), which is taken as a premise. Both bs and b denote β = al·vs·AA/(4·SS), the pumping resistance divided by the evaporation resistance. The evaporation limit of the flux is Jₑ = ne·al·vs/4, and the pumping limit is Jₚ = Jₑ/β. All quantities are positive.
-/

open Real

namespace EvaporationAndPumpingAsResistancesIn

/-- The net flux equals the evaporation limit ne·al·vs/4 divided by 1 + β. -/
theorem flux_eq_evaporation_limit_div_one_add_beta (mm th al AA SS ne vs Js bs : ℝ) (hmm : 0 < mm) (hth : 0 < th) (hal : 0 < al)
    (hAA : 0 < AA) (hSS : 0 < SS) (hne : 0 < ne) (evs : vs = √(8 * th / (π * mm)))
    (eJs : Js = ne / (4 / (al * vs) + AA / SS)) (ebs : bs = al * vs * AA / (4 * SS)) :
    Js = ne * al * vs / 4 / (1 + bs) := by
  subst ebs eJs evs
  field_simp

/-- One minus the ratio of the two-term form Jₑ(1 − β) to the full flux Jₑ/(1 + β) equals β². The two-term form is thus low by the fraction β². -/
theorem evaporation_side_two_term_relative_error (b : ℝ) (hb : 0 < b) :
    1 - (1 - b) * (1 + b) = b ^ 2 := by
  ring

/-- One minus the ratio of the two-term form Jₚ(1 − 1/β) = Jₑ(1/β − 1/β²) to the full flux Jₑ/(1 + β) equals 1/β². The two-term form is thus low by the fraction 1/β². -/
theorem pumping_side_two_term_relative_error (b : ℝ) (hb : 0 < b) :
    1 - (1 / b - 1 / b ^ 2) * (1 + b) = 1 / b ^ 2 := by
  field_simp
  ring

/-- With the other parameters fixed, the local exponent of the flux in the pumping speed, SS·∂(ln Js)/∂SS, equals β/(1 + β). -/
theorem flux_local_exponent_in_pumping_speed (mm th al AA SS ne vs bs : ℝ) (hmm : 0 < mm) (hth : 0 < th) (hal : 0 < al) (hAA : 0 < AA)
    (hSS : 0 < SS) (hne : 0 < ne) (evs : vs = √(8 * th / (π * mm)))
    (ebs : bs = al * vs * AA / (4 * SS)) :
    SS * deriv (fun SS ↦ log (ne / (4 / (al * √(8 * th / (π * mm))) + AA / SS))) SS = bs / (1 + bs) := by
  subst ebs evs
  have hder : HasDerivAt (fun SS ↦ log (ne / (4 / (al * √(8 * th / (π * mm))) + AA / SS))) _ SS :=
    ((hasDerivAt_const _ ne).fun_div (((hasDerivAt_const _ AA).fun_div (hasDerivAt_id' _) (by positivity)).const_add (4 / (al * √(8 * th / (π * mm))))) (by positivity)).log (by positivity)
  rw [hder.deriv]
  field_simp
  ring

/-- With the other parameters fixed, the local exponent of the flux in the evaporating area, AA·∂(ln Js)/∂AA, equals −β/(1 + β). -/
theorem flux_local_exponent_in_area (mm th al AA SS ne vs bs : ℝ) (hmm : 0 < mm) (hth : 0 < th) (hal : 0 < al) (hAA : 0 < AA)
    (hSS : 0 < SS) (hne : 0 < ne) (evs : vs = √(8 * th / (π * mm)))
    (ebs : bs = al * vs * AA / (4 * SS)) :
    AA * deriv (fun AA ↦ log (ne / (4 / (al * √(8 * th / (π * mm))) + AA / SS))) AA = (-bs) / (1 + bs) := by
  subst ebs evs
  have hder : HasDerivAt (fun AA ↦ log (ne / (4 / (al * √(8 * th / (π * mm))) + AA / SS))) _ AA :=
    ((hasDerivAt_const _ ne).fun_div (((hasDerivAt_id' _).div_const SS).const_add (4 / (al * √(8 * th / (π * mm))))) (by positivity)).log (by positivity)
  rw [hder.deriv]
  field_simp
  ring

end EvaporationAndPumpingAsResistancesIn
